import Mathlib

/-!
# Air-cooled fin heat sink: fin profile, air heating and resistance

Air cools a fin block on an isothermal base at T_b, entering at T_in < T_b. The state is steady, properties and the heat-transfer coefficient h are constant, the air has one temperature T(x) per section, and it carries away all the heat.

Each fin has thickness t, conductivity k, height Hs and an insulated tip; y is the distance from its root and a = √(2h/(kt)). Its temperature excess over the local air, relative to the root's, is cosh(a(Hs − y))/cosh(a·Hs).

The block has length Ls, and x is the distance from the inlet. Cs is mass flow rate times specific heat; Ks = ηhA, with overall surface efficiency η and wetted area A. The normalised air temperature (T(x) − T_in)/(T_b − T_in) is 1 − exp(−Ks·x/(Cs·Ls)). With v = Ks/Cs, the number of transfer units, the resistance R = (T_b − T_in)/(heat flow) satisfies Cs·R = 1/(1 − exp(−v)).
-/

open Real

namespace AirCooledFinHeatSinkFin

/-- At the fin root y = 0, minus the derivative with respect to y of the normalised temperature excess cosh(a(Hs − y))/cosh(a·Hs) equals a·tanh(a·Hs). -/
theorem fin_profile_root_gradient (a Hs : ℝ) (ha : 0 < a) (hHs : 0 < Hs) :
    -deriv (fun y ↦ cosh (a * (Hs - y)) / cosh (a * Hs)) 0 = a * tanh (a * Hs) := by
  have hder : HasDerivAt (fun y ↦ cosh (a * (Hs - y)) / cosh (a * Hs)) _ 0 :=
    (((hasDerivAt_id' _).const_sub Hs).const_mul a).cosh.div_const (cosh (a * Hs))
  rw [hder.deriv]
  simp only [Real.sinh_eq, Real.cosh_eq, Real.tanh_eq_sinh_div_cosh]
  field_simp
  ring

/-- For x > 0, Cs times the derivative with respect to x of the normalised air temperature 1 − exp(−Ks·x/(Cs·Ls)) equals the surface conductance per length, Ks/Ls, times the normalised base-to-air temperature difference exp(−Ks·x/(Cs·Ls)). -/
theorem air_profile_satisfies_stream_energy_balance (x Ls Ks Cs : ℝ) (hx : 0 < x) (hLs : 0 < Ls) (hKs : 0 < Ks) (hCs : 0 < Cs) :
    Cs * deriv (fun x ↦ 1 - exp ((-Ks) * x / (Cs * Ls))) x = Ks / Ls * exp ((-Ks) * x / (Cs * Ls)) := by
  have hder : HasDerivAt (fun x ↦ 1 - exp ((-Ks) * x / (Cs * Ls))) _ x :=
    (((hasDerivAt_id' _).const_mul (-Ks)).div_const (Cs * Ls)).exp.const_sub 1
  rw [hder.deriv]
  field_simp

/-- For v > 0 transfer units, the normalised resistance Cs·R = 1/(1 − exp(−v)) minus 1, the value that corresponds to R = 1/Cs, equals 1/(exp(v) − 1). -/
theorem normalised_resistance_excess_over_floor (v : ℝ) (hv : 0 < v) (hne : 1 - exp (-v) ≠ 0) (hne1 : exp v - 1 ≠ 0) :
    1 / (1 - exp (-v)) - 1 = 1 / (exp v - 1) := by
  simp only [Real.exp_add, Real.exp_sub, Real.exp_neg]
  field_simp
  ring

end AirCooledFinHeatSinkFin
